import Mathlib

/-!
# Steady sulphur profile in the depletion layer of growing InP

InP grows at rate R and incorporates sulphur as a fully ionized donor with diffusivity D. Fermi-level pinning bends the bands by ukT (k is Boltzmann's constant, T the temperature). The field is modelled as uniform over a depletion width W, so a donor's energy in units of kT is U = u·min(x/W, 1) at depth x. With the Einstein relation, the steady donor concentration C obeys, in the frame of the surface,

RC − D(dC/dx + C dU/dx) = RN,

where N is the buried concentration. In the theorems, s = x/W is the scaled depth, P = RW/D is the scaled growth rate, and u is the band bending in units of kT. Inside the depletion layer, 0 < s < 1, the flux equation for c = C/N becomes (P − u)c − dc/ds = P.
-/

open Real

namespace SteadySulphurProfileInTheDepletion

/-- For positive u, P and s with P ≠ u, the profile c(s) = (P − u·exp((P − u)(s − 1)))/(P − u) satisfies (P − u)c − dc/ds = P, the scaled steady flux equation of the depletion layer. -/
theorem donor_profile_solves_steady_flux_equation (u s P : ℝ) (hu : 0 < u) (hs : 0 < s) (hP : 0 < P) (hne : P - u ≠ 0) :
    (P - u) * (P - u * exp ((P - u) * (s - 1))) / (P - u) - deriv (fun s ↦ (P - u * exp ((P - u) * (s - 1))) / (P - u)) s = P := by
  have hder : HasDerivAt (fun s ↦ (P - u * exp ((P - u) * (s - 1))) / (P - u)) _ s :=
    (((((hasDerivAt_id' _).sub_const 1).const_mul (P - u)).exp.const_mul u).const_sub P).div_const (P - u)
  rw [hder.deriv]
  field_simp
  ring

/-- For positive u and P with P ≠ u, the profile c(s) = (P − u·exp((P − u)(s − 1)))/(P − u), which represents C/N, takes the value (u·exp(u − P) − P)/(u − P) at the surface s = 0. -/
theorem donor_profile_value_at_surface (u P : ℝ) (hu : 0 < u) (hP : 0 < P) (hne : P - u ≠ 0) (hne1 : u - P ≠ 0) :
    (P - u * exp ((P - u) * (0 - 1))) / (P - u) = (u * exp (u - P) - P) / (u - P) := by
  field_simp
  ring

end SteadySulphurProfileInTheDepletion
